import Mathlib

/-!
# Enthalpy and entropy limits for two-step redox splitting

An oxide releases oxygen at temperature t + u and takes it back at the lower temperature t from H₂O or CO₂, forming H₂ or CO. Per mole of O atoms, its reduction enthalpy w and entropy s, with O₂ in its standard state, are the same at both temperatures; w is also independent of composition. Gases are ideal. Reduction requires w ≤ (t + u)·s − b, and reoxidation w ≥ t·s + a; equality marks equilibrium. Here b = ½R(t + u) ln P, with P the O₂ pressure during reduction over the standard pressure, and a = Δg + Rt ln r, with Δg the standard Gibbs energy at t of splitting the oxidant into product and ½O₂, and r the product-to-oxidant pressure ratio. The last theorem concerns La₁₋ₓSrₓMnO₃₋d, with d missing oxygen atoms per formula unit and formal charges La³⁺, Sr²⁺, O²⁻.
-/

open Real

namespace EnthalpyAndEntropyLimitsForTwo

/-- The upper limit on the reduction enthalpy minus the lower limit equals the temperature difference u times the excess of the reduction entropy s over (a + b)/u. -/
theorem enthalpy_window_width (t u s a b : ℝ) (ht : 0 < t) (hu : 0 < u) (hs : 0 < s) :
    (t + u) * s - b - (t * s + a) = u * (s - (a + b) / u) := by
  field_simp
  ring

/-- The reduction entropy at which reoxidation reaches equilibrium, minus that at which reduction does, equals 1/t − 1/(t + u) times the excess of the reduction enthalpy w over ((t + u)·a + t·b)/u. -/
theorem end_point_entropy_difference (t u w a b : ℝ) (ht : 0 < t) (hu : 0 < u) (hw : 0 < w) :
    (w - a) / t - (w + b) / (t + u) = (1 / t - 1 / (t + u)) * (w - ((t + u) * a + t * b) / u) := by
  field_simp
  ring

/-- With a mean manganese charge of 3 + x − 2d, the total cation charge per formula unit of La₁₋ₓSrₓMnO₃₋d balances the charge of the oxide ions. -/
theorem manganite_charge_balance (x d : ℝ) (hx : 0 < x) (hd : 0 < d) :
    3 * (1 - x) + 2 * x + (3 + x - 2 * d) = 2 * (3 - d) := by
  ring

end EnthalpyAndEntropyLimitsForTwo
